import Mathlib

/-!
# Temperature sensitivity of the effusive flow from a one-level solid

Solid arsenic, with one state and no volume, is in equilibrium with its vapour, a classical ideal gas of As₄ molecules with one internal state. The saturated, Maxwellian vapour escapes slowly into vacuum through a thin orifice in molecular flow.

Here t is the common temperature, en the constant binding energy per As₄ unit (whose energy in the solid is −en), ms the molecular mass, kb Boltzmann's constant, hp Planck's constant h, and Av Avogadro's number; all are positive. The gas constant is R = Av·kb.

The following results of the model are taken as given. The flux, in molecules per unit time and orifice area, is 2π·ms·(kb·t)²·exp(−en/(kb·t))/hp³. The molar latent heat of sublimation is L = Av·(en + 5·kb·t/2). Each escaping mole carries away the energy Av·(en + 2·kb·t). All derivatives are with respect to t.
-/

open Real

namespace TemperatureSensitivityOfTheEffusiveFlow

/-- The derivative of the logarithm of the flux with respect to temperature is en/(kb·t²) + 2/t, independent of the molecular mass. -/
theorem log_flux_temperature_slope (t en ms kb hp : ℝ) (ht : 0 < t) (hen : 0 < en) (hms : 0 < ms) (hkb : 0 < kb)
    (hhp : 0 < hp) :
    deriv (fun t ↦ log (2 * π * ms * (kb * t) ^ 2 * exp ((-en) / (kb * t)) / hp ^ 3)) t = en / (kb * t ^ 2) + 2 / t := by
  have hder : HasDerivAt (fun t ↦ log (2 * π * ms * (kb * t) ^ 2 * exp ((-en) / (kb * t)) / hp ^ 3)) _ t :=
    ((((((hasDerivAt_id' _).const_mul kb).fun_pow 2).const_mul (2 * π * ms)).fun_mul ((hasDerivAt_const _ (-en)).fun_div ((hasDerivAt_id' _).const_mul kb) (by positivity)).exp).div_const (hp ^ 3)).log (by positivity)
  rw [hder.deriv]
  field_simp
  ring

/-- The derivative of the logarithm of the flux with respect to temperature equals L/(R·t²) − 1/(2t), where L = Av·(en + 5·kb·t/2) is the model's molar latent heat and R = Av·kb. -/
theorem log_flux_slope_in_terms_of_latent_heat (t en ms kb hp Av : ℝ) (ht : 0 < t) (hen : 0 < en) (hms : 0 < ms) (hkb : 0 < kb)
    (hhp : 0 < hp) (hAv : 0 < Av) :
    deriv (fun t ↦ log (2 * π * ms * (kb * t) ^ 2 * exp ((-en) / (kb * t)) / hp ^ 3)) t = Av * (en + 5 * kb * t / 2) / (Av * kb * t ^ 2) - 1 / (2 * t) := by
  have hder : HasDerivAt (fun t ↦ log (2 * π * ms * (kb * t) ^ 2 * exp ((-en) / (kb * t)) / hp ^ 3)) _ t :=
    ((((((hasDerivAt_id' _).const_mul kb).fun_pow 2).const_mul (2 * π * ms)).fun_mul ((hasDerivAt_const _ (-en)).fun_div ((hasDerivAt_id' _).const_mul kb) (by positivity)).exp).div_const (hp ^ 3)).log (by positivity)
  rw [hder.deriv]
  field_simp
  ring

/-- The logarithmic temperature derivative of t²·exp(−en/(kb·t)), the temperature-dependent factor of the flux, multiplied by R·t², equals Av·(en + 2·kb·t), the model's expression for the energy carried away per escaping mole. -/
theorem scaled_log_slope_eq_energy_per_escaping_mole (t en kb Av : ℝ) (ht : 0 < t) (hen : 0 < en) (hkb : 0 < kb) (hAv : 0 < Av) :
    Av * kb * t ^ 2 * deriv (fun t ↦ log (t ^ 2 * exp ((-en) / (kb * t)))) t = Av * (en + 2 * kb * t) := by
  have hder : HasDerivAt (fun t ↦ log (t ^ 2 * exp ((-en) / (kb * t)))) _ t :=
    (((hasDerivAt_id' _).fun_pow 2).fun_mul ((hasDerivAt_const _ (-en)).fun_div ((hasDerivAt_id' _).const_mul kb) (by positivity)).exp).log (by positivity)
  rw [hder.deriv]
  field_simp
  ring

end TemperatureSensitivityOfTheEffusiveFlow
